import Mathlib

/-!
# Two-qubit interaction coefficients from the eigenvalues in the magic basis

Up to a global phase and single-qubit rotations before and after, every two-qubit gate has the form exp[−i(ax·XX + ay·YY + az·ZZ)]. Here X, Y, Z are the Pauli matrices, XX = X⊗X and so on, and ax, ay, az are real coefficients. The operators XX, YY and ZZ commute, and their common eigenvectors form the magic basis. Three of its four vectors are e₁ = (|00⟩ + |11⟩)/√2, e₂ = i(|00⟩ − |11⟩)/√2 and e₃ = i(|01⟩ + |10⟩)/√2. The symbols l1, l2, l3 denote the eigenvalues of the generator ax·XX + ay·YY + az·ZZ on e₁, e₂, e₃. Their expressions l1 = ax − ay + az, l2 = −ax + ay + az and l3 = ax + ay − az are taken as premises.
-/

open Real

namespace TwoQubitInteractionCoefficientsFromThe

/-- The mean of the eigenvalues l1 and l3 equals ax, the coefficient of XX in the generator. -/
theorem xx_coefficient_eq_mean_of_first_and_third_eigenvalues (ax ay az l1 l3 : ℝ) (el1 : l1 = ax - ay + az) (el3 : l3 = ax + ay - az) :
    (l1 + l3) / 2 = ax := by
  subst el3 el1
  ring

/-- The mean of the eigenvalues l2 and l3 equals ay, the coefficient of YY in the generator. -/
theorem yy_coefficient_eq_mean_of_second_and_third_eigenvalues (ax ay az l2 l3 : ℝ) (el2 : l2 = (-ax) + ay + az) (el3 : l3 = ax + ay - az) :
    (l2 + l3) / 2 = ay := by
  subst el3 el2
  ring

/-- The mean of the eigenvalues l1 and l2 equals az, the coefficient of ZZ in the generator. -/
theorem zz_coefficient_eq_mean_of_first_and_second_eigenvalues (ax ay az l1 l2 : ℝ) (el1 : l1 = ax - ay + az) (el2 : l2 = (-ax) + ay + az) :
    (l1 + l2) / 2 = az := by
  subst el2 el1
  ring

end TwoQubitInteractionCoefficientsFromThe
